import Mathlib

/-!
# Energy slope for a single adatom on an elastic surface: the sign of the work term

An adatom, such as W on W(110), exerts a fixed, balanced pattern of in-plane forces f on a crystal modelled as a linear elastic, isotropic half-space. Let u be the equilibrium surface displacement. The symbol b is the surface integral ∫ f·u d²r, which is twice the equilibrium elastic energy and is positive for a stable solid. The dimensionless factor p scales the displacement to p·u while the forces keep their full strength: p = 0 is the undeformed surface and p = 1 is equilibrium. The elastic energy is then p²b/2, and the forces do the work pb. This work comes out of the adatom–surface bond energy, so the total energy, measured from the undeformed surface, is p²b/2 − pb. Adding the work instead gives the incorrect expression p²b/2 + pb. Both derivatives are taken with respect to p at fixed b.
-/

open Real

namespace EnergySlopeForASingleAdatom

/-- The incorrect energy p²b/2 + pb, in which the work is added to the elastic energy, has slope 2b at the equilibrium displacement p = 1, where b > 0. -/
theorem slope_of_energy_with_wrong_work_sign_at_equilibrium (b : ℝ) (hb : 0 < b) :
    deriv (fun p ↦ p ^ 2 * b / 2 + p * b) 1 = 2 * b := by
  have hder : HasDerivAt (fun p ↦ p ^ 2 * b / 2 + p * b) _ 1 :=
    ((((hasDerivAt_id' _).fun_pow 2).mul_const b).div_const 2).fun_add ((hasDerivAt_id' _).mul_const b)
  rw [hder.deriv]
  ring

/-- For b > 0 and any displacement scale p > 0, the total energy p²b/2 − pb, the elastic energy minus the work, has slope (p − 1)b with respect to p. -/
theorem slope_of_total_energy_in_displacement_scale (p b : ℝ) (hp : 0 < p) (hb : 0 < b) :
    deriv (fun p ↦ p ^ 2 * b / 2 - p * b) p = (p - 1) * b := by
  have hder : HasDerivAt (fun p ↦ p ^ 2 * b / 2 - p * b) _ p :=
    ((((hasDerivAt_id' _).fun_pow 2).mul_const b).div_const 2).fun_sub ((hasDerivAt_id' _).mul_const b)
  rw [hder.deriv]
  ring

end EnergySlopeForASingleAdatom
